import Mathlib

/-!
# Polarization charge and potential in a linearly graded gate dielectric

A dielectric film lies between a semiconductor surface and a metal gate. It is static, linear and isotropic, contains no free or fixed charge, and varies only with depth. Its relative permittivity rises linearly from the semiconductor to the gate.

The film thickness is t, and x is the distance from the semiconductor surface. The relative permittivity is a at the semiconductor and a + g at the gate, so at depth x it is a + g·x/t. The voltage V is the potential at the gate surface minus that at the semiconductor surface. The uniform electric displacement is y. Displacement, field and polarization are all counted as positive from the gate towards the semiconductor, so the field is the derivative of the potential with respect to x, and the polarization charge density is the derivative of the polarization with respect to x.
-/

open Real

namespace PolarizationChargeAndPotentialInA

/-- For a uniform displacement y, the derivative of the polarization y·(1 − 1/k) with respect to depth, which is the polarization charge density, equals y·(g/t)/k². Here k = a + g·x/t is the local relative permittivity. -/
theorem polarization_charge_density_in_graded_film (x t a g y : ℝ) (hx : 0 < x) (ht : 0 < t) (ha : 0 < a) (hg : 0 < g) (hy : 0 < y) :
    deriv (fun x ↦ y * (1 - 1 / (a + g * x / t))) x = y * (g / t) / (a + g * x / t) ^ 2 := by
  have hder : HasDerivAt (fun x ↦ y * (1 - 1 / (a + g * x / t))) _ x :=
    (((hasDerivAt_const _ 1).fun_div ((((hasDerivAt_id' _).const_mul g).div_const t).const_add a) (by positivity)).const_sub 1).const_mul y
  rw [hder.deriv]
  ring

/-- If the potential relative to the semiconductor surface is V·ln(k/a)/ln((a + g)/a), with k = a + g·x/t the local relative permittivity, then k times the field equals V·g/(t·ln((a + g)/a)), which is the same at every depth inside the film. -/
theorem permittivity_mul_field_of_log_potential (x t a g V : ℝ) (hx : 0 < x) (ht : 0 < t) (ha : 0 < a) (hg : 0 < g) (hV : 0 < V)
    (hne : log ((a + g) / a) ≠ 0) (hne1 : t * log ((a + g) / a) ≠ 0) :
    (a + g * x / t) * deriv (fun x ↦ V * log ((a + g * x / t) / a) / log ((a + g) / a)) x = V * g / (t * log ((a + g) / a)) := by
  have hder : HasDerivAt (fun x ↦ V * log ((a + g * x / t) / a) / log ((a + g) / a)) _ x :=
    (((((((hasDerivAt_id' _).const_mul g).div_const t).const_add a).div_const a).log (by positivity)).const_mul V).div_const (log ((a + g) / a))
  rw [hder.deriv]
  field_simp

end PolarizationChargeAndPotentialInA
